import Mathlib

/-!
# Linear reconstruction of a random field from noisy lattice readings

A real, zero-mean, stationary field with spectrum S(k) is reconstructed linearly from readings on an infinite planar lattice with cell area A, reciprocal vectors G and Brillouin zone area Ω = (2π)²/A. Each reading carries zero-mean noise of variance σ², uncorrelated between sites and with the field. W(k) is the interpolation kernel's Fourier transform divided by A. Put P = Σ_G S(k+G), Q = Σ_G S(k+G)² and N = σ²/Ω.

The cell-averaged mean-square error is the integral of S − 2S·Re W + (P+N)|W|² over all k. Its minimum is ∫S d²k plus the integral of −Q/(P+N) over the zone. The theorems concern these integrands at one wavevector: Ss, Pp, Qq and Nn stand for S, P, Q and N, and wr, wi for Re W, Im W. Ss, Pp, Qq and Nn are positive, except that the derivative is taken at Nn = 0.
-/

open Real

namespace LinearReconstructionOfARandomField

/-- The error integrand S − 2S·Re W + (P+N)|W|² equals S − S²/(P+N) plus the square term (P+N)|W − S/(P+N)|². -/
theorem error_integrand_completed_square (Pp Nn Ss wr wi : ℝ) (hPp : 0 < Pp) (hNn : 0 < Nn) (hSs : 0 < Ss) :
    Ss - 2 * Ss * wr + (Pp + Nn) * (wr ^ 2 + wi ^ 2) = Ss - Ss ^ 2 / (Pp + Nn) + (Pp + Nn) * ((wr - Ss / (Pp + Nn)) ^ 2 + wi ^ 2) := by
  field_simp
  ring

/-- The factor 1/(P+N) equals its noise-free value 1/P, minus the first-order term N/P², plus the exact remainder N²/(P²(P+N)). -/
theorem reciprocal_expansion_in_noise_with_remainder (Pp Nn : ℝ) (hPp : 0 < Pp) (hNn : 0 < Nn) :
    1 / (Pp + Nn) = 1 / Pp - Nn / Pp ^ 2 + Nn ^ 2 / (Pp ^ 2 * (Pp + Nn)) := by
  field_simp
  ring

/-- The derivative of the least error's zone integrand −Q/(P+N) with respect to the noise level N is Q/P² at N = 0. -/
theorem zone_integrand_noise_derivative_at_zero (Pp Qq : ℝ) (hPp : 0 < Pp) (hQq : 0 < Qq) (hne : Pp + 0 ≠ 0) :
    deriv (fun Nn ↦ (-Qq) / (Pp + Nn)) 0 = Qq / Pp ^ 2 := by
  have hder : HasDerivAt (fun Nn ↦ (-Qq) / (Pp + Nn)) _ 0 :=
    (hasDerivAt_const _ (-Qq)).fun_div ((hasDerivAt_id' _).const_add Pp) (by positivity)
  rw [hder.deriv]
  ring

/-- With the noise-free choice W = S/P used on noisy readings, the error integrand equals its noise-free value S − S²/P plus the noise term N·S²/P². -/
theorem error_integrand_with_noise_free_weights (Pp Nn Ss : ℝ) (hPp : 0 < Pp) (hNn : 0 < Nn) (hSs : 0 < Ss) :
    Ss - 2 * Ss * (Ss / Pp) + (Pp + Nn) * (Ss / Pp) ^ 2 = Ss - Ss ^ 2 / Pp + Nn * Ss ^ 2 / Pp ^ 2 := by
  field_simp
  ring

end LinearReconstructionOfARandomField
